import Mathlib

/-!
# Ambipolar diffusion in a hydrogen ion-ion plasma

A quasi-neutral hydrogen afterglow between two absorbing walls contains H₃⁺, H⁻ and electrons at one common temperature. They move by drift and diffusion, with mobilities given by the Einstein relation, and the net current is zero. All densities share one spatial profile f. The diffusion coefficients are dp for H₃⁺, dm for H⁻ and de for electrons; um is the amplitude of the H⁻ density. The electron amplitude is set to 0, so the H₃⁺ amplitude is um + 0. The large fraction in the theorems is the field factor g, defined by eE/(k_B T) = −g f′/f, where E is the electric field, and f′ is the derivative of f with respect to position. The field multiplies the diffusion coefficient of H₃⁺ by 1 + g and those of H⁻ and electrons by 1 − g.
-/

open Real

namespace AmbipolarDiffusionInAHydrogenIon

/-- With the electron density set to zero, the effective diffusion coefficient of the positive ions, dp(1 + g), equals 2·dp·dm/(dp + dm). -/
theorem positive_ion_effective_diffusion_without_electrons (dp dm de um : ℝ) (hdp : 0 < dp) (hdm : 0 < dm) (hde : 0 < de) (hum : 0 < um)
    (hne : de * 0 + dm * um + dp * (um + 0) ≠ 0) :
    dp * (1 + (de * 0 + dm * um - dp * (um + 0)) / (de * 0 + dm * um + dp * (um + 0))) = 2 * dp * dm / (dp + dm) := by
  field_simp
  ring

/-- With the electron density set to zero in the field factor g, the factor 1 − g that multiplies the diffusion coefficients of negative particles equals 2·dp/(dp + dm). -/
theorem negative_species_field_factor_without_electrons (dp dm de um : ℝ) (hdp : 0 < dp) (hdm : 0 < dm) (hde : 0 < de) (hum : 0 < um)
    (hne : de * 0 + dm * um + dp * (um + 0) ≠ 0) :
    1 - (de * 0 + dm * um - dp * (um + 0)) / (de * 0 + dm * um + dp * (um + 0)) = 2 * dp / (dp + dm) := by
  field_simp
  ring

end AmbipolarDiffusionInAHydrogenIon
